import Mathlib

/-!
# Gas recycling and titanium ion current in a pulsed sputter discharge

An oxidised Ti target is sputtered in a pulsed argon–oxygen discharge. A constant primary gas-ion current Jp starts at time t = 0; Jg is the total gas-ion current, primary plus recycled. Per gas-ion impact, on average pg gas ions return to the target. Yg and Ys are the Ti atoms sputtered per gas ion and per Ti ion. The self-sputtering gain ps is Ys times the probability that a sputtered atom is ionised and returns. Gains and yields are constant. Return delays are exponentially distributed, with means Tg (gas) and Ts (Ti). The gas relaxation rate is lamg = (1 − pg)/Tg.

The model's gas-ion current is Jg = Jp/(1 − pg)·(1 − pg·exp(−lamg·t)). Its Ti-ion current is Jp·[m·(1 − exp(−λs·t)) − c·(exp(−lamg·t) − exp(−λs·t))], where λs = (1 − ps)/Ts, m = (Yg/Ys)·ps/[(1−pg)(1−ps)] and c = (Yg/Ys)·ps·pg/[(1−pg)(1−ps−(1−pg)·Ts/Tg)].
-/

open Real

namespace GasRecyclingAndTitaniumIonCurrent

/-- For t > 0, the gas-ion current Jg = Jp/(1 − pg)·(1 − pg·exp(−lamg·t)) satisfies the recycling equation Tg·dJg/dt = Jp − (1 − pg)·Jg. -/
theorem gas_current_satisfies_recycling_equation (t Tg Jp pg lamg Jg : ℝ) (ht : 0 < t) (hTg : 0 < Tg) (hJp : 0 < Jp) (hpg : 0 < pg)
    (hne : 1 - pg ≠ 0) (elamg : lamg = (1 - pg) / Tg)
    (eJg : Jg = Jp / (1 - pg) * (1 - pg * exp ((-lamg) * t))) :
    Tg * deriv (fun t ↦ Jp / (1 - pg) * (1 - pg * exp ((-((1 - pg) / Tg)) * t))) t = Jp - (1 - pg) * Jg := by
  subst eJg elamg
  have hder : HasDerivAt (fun t ↦ Jp / (1 - pg) * (1 - pg * exp ((-((1 - pg) / Tg)) * t))) _ t :=
    ((((hasDerivAt_id' _).const_mul (-((1 - pg) / Tg))).exp.const_mul pg).const_sub 1).const_mul (Jp / (1 - pg))
  rw [hder.deriv]
  field_simp
  ring

/-- The expression for the current of returning Ti ions is zero at t = 0. -/
theorem titanium_current_vanishes_at_switch_on (Tg Ts Jp Yg Ys pg ps : ℝ) (hTg : 0 < Tg) (hTs : 0 < Ts) (hJp : 0 < Jp) (hYg : 0 < Yg)
    (hYs : 0 < Ys) (hpg : 0 < pg) (hps : 0 < ps) (hne : (1 - pg) * (1 - ps) ≠ 0)
    (hne1 : (1 - pg) * (1 - ps - (1 - pg) * Ts / Tg) ≠ 0) :
    Jp * (Yg / Ys * ps / ((1 - pg) * (1 - ps)) * (1 - exp ((-((1 - ps) / Ts)) * 0)) - Yg / Ys * ps * pg / ((1 - pg) * (1 - ps - (1 - pg) * Ts / Tg)) * (exp ((-((1 - pg) / Tg)) * 0) - exp ((-((1 - ps) / Ts)) * 0))) = 0 := by
  norm_num

/-- For t > 0, the time derivative of the gas-ion current is (pg·Jp/Tg)·exp(−lamg·t). -/
theorem gas_current_slope_eq_exponential (t Tg Jp pg lamg : ℝ) (ht : 0 < t) (hTg : 0 < Tg) (hJp : 0 < Jp) (hpg : 0 < pg)
    (hne : 1 - pg ≠ 0) (elamg : lamg = (1 - pg) / Tg) :
    deriv (fun t ↦ Jp / (1 - pg) * (1 - pg * exp ((-((1 - pg) / Tg)) * t))) t = pg * Jp / Tg * exp ((-lamg) * t) := by
  subst elamg
  have hder : HasDerivAt (fun t ↦ Jp / (1 - pg) * (1 - pg * exp ((-((1 - pg) / Tg)) * t))) _ t :=
    ((((hasDerivAt_id' _).const_mul (-((1 - pg) / Tg))).exp.const_mul pg).const_sub 1).const_mul (Jp / (1 - pg))
  rw [hder.deriv]
  field_simp

end GasRecyclingAndTitaniumIonCurrent
